import Mathlib

/-!
# Overlaps of Gaussian d projectors on an fcc lattice

Each site of an fcc lattice with cubic lattice constant a carries five d projectors of an ultrasoft pseudopotential. With [lmn] a product of three orthonormal Hermite functions of width σ, they are xy = [110], xz = [101], yz = [011], x²−y² = ([200]−[020])/√2 and z² = (2[002]−[200]−[020])/√6.

For a displacement D along one axis and w = D²/(2σ²), the one-dimensional overlaps are taken as given: exp(−w/2) times 1, 1−w, 1−2w+w²/2 and w/√2 for orders (0,0), (1,1), (2,2) and (0,2). The variables wx, wy, wz are w for a displacement's three components. A projector's overlap factor is its overlap with its displaced copy, divided by exp[−(wx+wy+wz)/2].

The variable x is a²/(8σ²), not a coordinate. The nearest neighbours have (wx,wy,wz) = (x,x,0), (x,0,x) and (0,x,x), four each. At Γ all Bloch phases are 1.
-/

open Real

namespace OverlapsOfGaussianDProjectorsOn

/-- The combination of one-dimensional overlaps that forms the overlap factor of the x²−y² projector equals 1 − wx − wy + (wx − wy)²/4. -/
theorem x2_minus_y2_overlap_factor (wx wy : ℝ) (hwx : 0 < wx) (hwy : 0 < wy) :
    (1 - 2 * wx + wx ^ 2 / 2 + (1 - 2 * wy + wy ^ 2 / 2) - 2 * wx * wy / 2) / 2 = 1 - wx - wy + (wx - wy) ^ 2 / 4 := by
  ring

/-- The combination of one-dimensional overlaps that forms the overlap factor of the z² projector equals 1 − (wx + wy + 4wz)/3 + (2wz − wx − wy)²/12. -/
theorem z2_overlap_factor (wx wy wz : ℝ) (hwx : 0 < wx) (hwy : 0 < wy) (hwz : 0 < wz) :
    (4 * (1 - 2 * wz + wz ^ 2 / 2) + (1 - 2 * wx + wx ^ 2 / 2) + (1 - 2 * wy + wy ^ 2 / 2) - 4 * wz * (wx + wy) / 2 + 2 * wx * wy / 2) / 6 = 1 - (wx + wy + 4 * wz) / 3 + (2 * wz - wx - wy) ^ 2 / 12 := by
  ring

/-- At Γ, the x²−y² overlap factors of the four nearest neighbours in the xy plane and of the other eight add up to 12 − 16x + 2x². -/
theorem x2_minus_y2_neighbour_sum_at_gamma (x : ℝ) (hx : 0 < x) :
    4 * (1 - 2 * x) + 2 * (2 - x) ^ 2 = 12 - 16 * x + 2 * x ^ 2 := by
  ring

/-- At Γ, the z² overlap factors of the four nearest neighbours in the xy plane and of the other eight add up to 12 − 16x + 2x², the same polynomial as for x²−y². -/
theorem z2_neighbour_sum_at_gamma (x : ℝ) (hx : 0 < x) :
    4 * (1 - 2 * x / 3 + x ^ 2 / 3) + 8 * (1 - 5 * x / 3 + x ^ 2 / 12) = 12 - 16 * x + 2 * x ^ 2 := by
  ring

/-- For a bond of nearest-neighbour length along z, where wx = wy = 0 and wz = 2x, the z² overlap factor equals 1 − 8x/3 + 4x²/3. -/
theorem z2_overlap_factor_for_bond_along_z (x : ℝ) (hx : 0 < x) :
    1 - 4 * (2 * x) / 3 + (2 * (2 * x)) ^ 2 / 12 = 1 - 8 * x / 3 + 4 * x ^ 2 / 3 := by
  ring

/-- For a bond of nearest-neighbour length along z, three quarters of the z² overlap factor plus one quarter of the x²−y² overlap factor, which is 1, equals (1 − x)². This is the xy overlap factor of a nearest neighbour in the xy plane. -/
theorem xy_overlap_factor_as_weighted_mean_of_bond_factors (x : ℝ) (hx : 0 < x) :
    (3 * (1 - 8 * x / 3 + 4 * x ^ 2 / 3) + 1) / 4 = (1 - x) ^ 2 := by
  ring

end OverlapsOfGaussianDProjectorsOn
